import Mathlib

/-!
# Bichromatic force in a two-level π-pulse model: populations and impulse

Counterpropagating trains (+ and −) of instantaneous π pulses strike a two-level molecule with period T; − pulses follow + pulses after fT. Each pulse swaps the populations, transferring ±ħk (k: wavenumber) times the change in excited population. Between pulses this population decays at rate Γ without mean recoil; x = exp(−fΓT) and y = exp(−(1−f)ΓT) are the survival probabilities. Impulses are in units of ħk.

ps and qs are the stationary excited populations just before + and − pulses respectively; Js is the stationary impulse per period. Starting from the ground state before a + pulse, qa, qb, qc are the excited populations before the first three − pulses, and pb, pc those before the second and third + pulses.

Imperfect pulses with transition probability P and independent, uniformly random phases change an excited population p by P(1−2p); then rr = 2P−1, and pv, qv replace ps, qs.
-/

open Real

namespace BichromaticForceInATwoLevel

/-- The populations ps = y(1−x)/(1−xy) and qs = x(1−y)/(1−xy) satisfy qs = x(1−ps): a swap by the + pulse, followed by decay with survival probability x, takes ps to qs. -/
theorem stationary_population_before_minus_pulse (x y ps qs : ℝ) (hx : 0 < x) (hy : 0 < y) (hne : 1 - x * y ≠ 0)
    (eps : ps = y * (1 - x) / (1 - x * y)) (eqs : qs = x * (1 - y) / (1 - x * y)) :
    qs = x * (1 - ps) := by
  subst eqs eps
  field_simp
  ring

/-- The same populations satisfy ps = y(1−qs): a swap by the − pulse, followed by decay with survival probability y, takes qs back to ps. -/
theorem stationary_population_before_plus_pulse (x y ps qs : ℝ) (hx : 0 < x) (hy : 0 < y) (hne : 1 - x * y ≠ 0)
    (eps : ps = y * (1 - x) / (1 - x * y)) (eqs : qs = x * (1 - y) / (1 - x * y)) :
    ps = y * (1 - qs) := by
  subst eqs eps
  grind

/-- The stationary impulse of one + pulse and one − pulse, Js = (1−2ps) − (1−2qs), equals 2(x−y)/(1−xy) in units of ħk. -/
theorem stationary_impulse_per_period (x y ps qs Js : ℝ) (hx : 0 < x) (hy : 0 < y) (hne : 1 - x * y ≠ 0)
    (eps : ps = y * (1 - x) / (1 - x * y)) (eqs : qs = x * (1 - y) / (1 - x * y))
    (eJs : Js = 1 - 2 * ps - (1 - 2 * qs)) :
    Js = 2 * (x - y) / (1 - x * y) := by
  subst eJs eqs eps
  ring

/-- For a molecule that starts in the ground state, the excited population after two periods, just before the third + pulse, is the stationary value ps times 1 − (xy)². -/
theorem excited_population_after_two_periods (x y qa pb qb pc ps : ℝ) (hx : 0 < x) (hy : 0 < y) (hne : 1 - x * y ≠ 0) (eqa : qa = x)
    (epb : pb = y * (1 - qa)) (eqb : qb = x * (1 - pb)) (epc : pc = y * (1 - qb))
    (eps : ps = y * (1 - x) / (1 - x * y)) :
    pc = ps * (1 - (x * y) ^ 2) := by
  subst eps epc eqb epb eqa
  grind

/-- For a molecule that starts in the ground state, the total impulse over the first three periods is three times the stationary impulse Js plus the transient term 2(1+x)·ps·(1−(xy)³)/(1−xy), in units of ħk. -/
theorem total_impulse_over_three_periods (x y ps qs Js qa pb qb pc qc : ℝ) (hx : 0 < x) (hy : 0 < y) (hne : 1 - x * y ≠ 0)
    (eps : ps = y * (1 - x) / (1 - x * y)) (eqs : qs = x * (1 - y) / (1 - x * y))
    (eJs : Js = 1 - 2 * ps - (1 - 2 * qs)) (eqa : qa = x) (epb : pb = y * (1 - qa))
    (eqb : qb = x * (1 - pb)) (epc : pc = y * (1 - qb)) (eqc : qc = x * (1 - pc)) :
    2 * qa + 2 * (qb - pb) + 2 * (qc - pc) = 3 * Js + 2 * (1 + x) * ps * (1 - (x * y) ^ 3) / (1 - x * y) := by
  subst eqc epc eqb epb eqa eJs eqs eps
  field_simp
  ring

/-- A + pulse with transition probability P, followed by decay with survival probability x, takes the excited population pv = yP(1−rr·x)/(1−rr²·xy) to qv = xP(1−rr·y)/(1−rr²·xy). -/
theorem imperfect_pulses_stationary_population_before_minus_pulse (x y P rr pv qv : ℝ) (hx : 0 < x) (hy : 0 < y) (hP : 0 < P)
    (hne : 1 - rr ^ 2 * x * y ≠ 0) (err : rr = 2 * P - 1)
    (epv : pv = y * P * (1 - rr * x) / (1 - rr ^ 2 * x * y))
    (eqv : qv = x * P * (1 - rr * y) / (1 - rr ^ 2 * x * y)) :
    qv = x * (pv + P * (1 - 2 * pv)) := by
  subst eqv epv err
  grind

/-- A − pulse with transition probability P, followed by decay with survival probability y, takes the excited population qv back to pv. -/
theorem imperfect_pulses_stationary_population_before_plus_pulse (x y P rr pv qv : ℝ) (hx : 0 < x) (hy : 0 < y) (hP : 0 < P)
    (hne : 1 - rr ^ 2 * x * y ≠ 0) (err : rr = 2 * P - 1)
    (epv : pv = y * P * (1 - rr * x) / (1 - rr ^ 2 * x * y))
    (eqv : qv = x * P * (1 - rr * y) / (1 - rr ^ 2 * x * y)) :
    pv = y * (qv + P * (1 - 2 * qv)) := by
  subst eqv epv err
  grind

/-- For pulses with transition probability P, the stationary impulse per period, P(1−2pv) − P(1−2qv), equals 2P²(x−y)/(1−rr²·xy) in units of ħk. -/
theorem imperfect_pulses_stationary_impulse_per_period (x y P rr pv qv : ℝ) (hx : 0 < x) (hy : 0 < y) (hP : 0 < P)
    (hne : 1 - rr ^ 2 * x * y ≠ 0) (err : rr = 2 * P - 1)
    (epv : pv = y * P * (1 - rr * x) / (1 - rr ^ 2 * x * y))
    (eqv : qv = x * P * (1 - rr * y) / (1 - rr ^ 2 * x * y)) :
    P * (1 - 2 * pv) - P * (1 - 2 * qv) = 2 * P ^ 2 * (x - y) / (1 - rr ^ 2 * x * y) := by
  subst eqv epv err
  ring

end BichromaticForceInATwoLevel
